import Mathlib

/-!
# Stored charge and peak reverse current of a diode under a linear current ramp

A diode carries a steady forward current density fs. From time t = 0 the current density falls as J = fs − gs·t, with ramp rate gs > 0, until the stored charge is exhausted at time tₛ. Qs is the drift region's excess hole charge per area at time t, and ds is the carrier lifetime, uniform and density-independent. The hole current equals J at the anode edge and vanishes at the cathode edge; displacement current is neglected. Then dQs/dt = J − Qs/ds, starting from the steady charge fs·ds.

The reverse current is assumed to peak at tₛ. With x = tₛ/ds, exhaustion means fs/(gs·ds) = x − 1 + exp(−x), and the peak reverse current density divided by gs·ds is 1 − exp(−x). SF denotes the logarithmic sensitivity of this peak to fs at fixed gs and ds.
-/

open Real

namespace StoredChargeAndPeakReverseCurrent

/-- For t > 0, the charge Qs = fs·ds − gs·ds·t + gs·ds²·(1 − exp(−t/ds)) has a time derivative equal to the current density fs − gs·t minus the recombination term Qs/ds. -/
theorem ramp_charge_satisfies_charge_balance (t fs gs ds Qs : ℝ) (ht : 0 < t) (hfs : 0 < fs) (hgs : 0 < gs) (hds : 0 < ds)
    (eQs : Qs = fs * ds - gs * ds * t + gs * ds ^ 2 * (1 - exp ((-t) / ds))) :
    deriv (fun t ↦ fs * ds - gs * ds * t + gs * ds ^ 2 * (1 - exp ((-t) / ds))) t = fs - gs * t - Qs / ds := by
  subst eQs
  have hder : HasDerivAt (fun t ↦ fs * ds - gs * ds * t + gs * ds ^ 2 * (1 - exp ((-t) / ds))) _ t :=
    (((hasDerivAt_id' _).const_mul (gs * ds)).const_sub (fs * ds)).fun_add ((((hasDerivAt_id' _).fun_neg.div_const ds).exp.const_sub 1).const_mul (gs * ds ^ 2))
  rw [hder.deriv]
  field_simp
  ring

/-- At t = 0, the expression for the charge during the ramp equals the steady forward charge fs·ds. -/
theorem ramp_charge_starts_at_steady_value (fs gs ds : ℝ) (hfs : 0 < fs) (hgs : 0 < gs) (hds : 0 < ds) :
    fs * ds - gs * ds * 0 + gs * ds ^ 2 * (1 - exp ((-0) / ds)) = fs * ds := by
  norm_num

/-- At t = fs/gs, when the current crosses zero, the remaining charge per area is gs·ds²·(1 − exp(−fs/(gs·ds))). -/
theorem charge_at_current_zero_crossing (fs gs ds : ℝ) (hfs : 0 < fs) (hgs : 0 < gs) (hds : 0 < ds) :
    fs * ds - gs * ds * (fs / gs) + gs * ds ^ 2 * (1 - exp ((-(fs / gs)) / ds)) = gs * ds ^ 2 * (1 - exp ((-fs) / (gs * ds))) := by
  field_simp
  ring

/-- For x > 0 and nonzero denominators, the logarithmic derivative of the scaled peak 1 − exp(−x) with respect to the scaled forward current x − 1 + exp(−x), formed from their derivatives in x, equals SF = (x − 1 + exp(−x))·exp(−x)/(1 − exp(−x))². -/
theorem log_sensitivity_of_peak_to_forward_current (x SF : ℝ) (hx : 0 < x) (hne : (1 - exp (-x)) ^ 2 ≠ 0) (hne1 : 1 - exp (-x) ≠ 0)
    (hne2 : deriv (fun x ↦ x - 1 + exp (-x)) x ≠ 0)
    (eSF : SF = (x - 1 + exp (-x)) * exp (-x) / (1 - exp (-x)) ^ 2) :
    deriv (fun x ↦ 1 - exp (-x)) x / deriv (fun x ↦ x - 1 + exp (-x)) x * (x - 1 + exp (-x)) / (1 - exp (-x)) = SF := by
  subst eSF
  have hder1 : HasDerivAt (fun x ↦ 1 - exp (-x)) _ x :=
    (hasDerivAt_id' _).fun_neg.exp.const_sub 1
  have hder2 : HasDerivAt (fun x ↦ x - 1 + exp (-x)) _ x :=
    ((hasDerivAt_id' _).sub_const 1).fun_add (hasDerivAt_id' _).fun_neg.exp
  rw [hder1.deriv, hder2.deriv]
  simp only [Real.exp_add, Real.exp_sub, Real.exp_neg]
  field_simp
  ring

end StoredChargeAndPeakReverseCurrent
